# At particle-hole symmetry, the occupation-weighted Lacroix sum of a finite bath equals its hybridisation function

A magnetic impurity sits in a metal, and I cool the metal down. I describe the impurity by an Anderson model with level $\varepsilon_d$ and repulsion $U$, and I compute its Green function from decoupled equations of motion. Away from $\varepsilon_d=-U/2$ the Fermi function enters through sums over the bath, and a sharp feature near the Fermi level can develop on cooling. Then I set $\varepsilon_d=-U/2$ with occupation $1/2$ per spin, take a bath that is symmetric about the Fermi level, and keep that bath fixed. Now the spectrum doesn't react to temperature at all. The Fermi function is still in my formulas, so where did it go? Is this a bug, or does the approximation really do this?

## Mirror levels complete each other's occupation

The approximation really does this. Measure all energies, including $\varepsilon_d$ and the frequency $z$, from the chemical potential. Let the bath levels have energies $e_k$ and real amplitudes $V_k$. The hybridisation function is

$$\Delta(z)=\sum_k \frac{V_k^2}{z-e_k}.$$

At $\varepsilon_d=-U/2$ the pair energy $2\varepsilon_d+U$ is zero, and the bath sums in your formulas, here called Lacroix sums, take the form

$$S_g(z)=\sum_k V_k^2\,g(e_k)\left(\frac1{z-e_k}+\frac1{z+e_k}\right),$$

where the weight $g$ is the occupation $f$, the hole occupation $1-f$, or the constant $1$.

Symmetry of the bath means that there is an involution $\sigma$ of the levels with $e_{\sigma(k)}=-e_k$ and $V_{\sigma(k)}^2=V_k^2$. Relabel the second half of the sum by $\sigma$:

$$\sum_k\frac{V_k^2\,g(e_k)}{z+e_k}
=\sum_k\frac{V_{\sigma(k)}^2\,g(e_{\sigma(k)})}{z+e_{\sigma(k)}}
=\sum_k\frac{V_k^2\,g(-e_k)}{z-e_k}.$$

Both halves now have the same denominators. If $g(x)+g(-x)=c$ for all $x$, then $S_g=c\,\Delta$.

The Fermi function obeys $f(x)+f(-x)=1$, because with $E=e^{\beta x}$ the two occupations are $1/(E+1)$ and $E/(E+1)$. Hence $S_f=\Delta$, and the temperature has gone.

Away from this symmetry, the sharp feature comes from logarithms. They appear when the bath becomes a continuum, a step that the finite sums here don't include. For a flat band on $[-W,W]$ at zero temperature, with $z$ in the upper half-plane, the first resolvent contributes $\ln(z+W)-\ln z$ and the second $\ln z-\ln(z-W)$, up to a common factor. The terms singular at the Fermi level cancel.

## What remains of the Green function

With occupation $n$ per spin, the decoupled Green function at $\varepsilon_d=-U/2$ is

$$G=\frac{1-n}{z-\varepsilon_d-\Delta+\dfrac{U S_f}{z-\varepsilon_d-U-\Delta-S_1}}
+\frac{n}{z-\varepsilon_d-U-\Delta-\dfrac{U S_{1-f}}{z-\varepsilon_d-\Delta-S_1}}.$$

The three sums are $S_f=\Delta$, $S_{1-f}=\Delta$ and $S_1=2\Delta$. The last one invites a slip: its weight is $1$, but $c=1+1=2$. Whoever writes $S_1=\Delta$ gets $2\Delta$ in place of $3\Delta$ in the two inner denominators, and the terms linear in $U$ in the next step then fail to cancel.

Set $n=1/2$, $A=z-\Delta$ and $B=z-3\Delta$. The two outer denominators are

$$A+\frac U2+\frac{U\Delta}{B-U/2}=\frac{P}{B-U/2},\qquad
A-\frac U2-\frac{U\Delta}{B+U/2}=\frac{P}{B+U/2},$$

with the same $P=AB-U^2/4$, since $B-A=-2\Delta$ removes the terms linear in $U$. Therefore

$$G=\frac12\,\frac{B-U/2}{P}+\frac12\,\frac{B+U/2}{P}=\frac BP
=\frac{1}{z-\Delta-\dfrac{U^2/4}{z-3\Delta}}.$$

These divisions are legitimate off the real axis. Taking imaginary parts gives

$$\operatorname{Im}\Delta=-s\,\operatorname{Im}z,\qquad s=\sum_k\frac{V_k^2}{|z-e_k|^2}\ge0.$$

A real shift such as $\pm U/2$ doesn't change an imaginary part, so $B$ and $B\pm U/2$ all have imaginary part $(1+3s)\operatorname{Im}z\neq0$. For the final denominator,

$$\operatorname{Im}\left(A-\frac{U^2}{4B}\right)=\operatorname{Im}z\left(1+s+\frac{U^2}{4}\,\frac{1+3s}{|B|^2}\right)\neq0.$$

Multiplying that denominator by $B$ gives $P$, so $P\neq0$ too.

The same derivation in Lean 4 with Mathlib:

```lean
import Mathlib

open Finset

namespace LacroixParticleHole

noncomputable section

variable {ι : Type*}

/-- A bath with energies `e` and amplitudes `V` is particle-hole symmetric under `σ` if `σ` is an
involution that reverses every energy and preserves every weight `V²`. -/
structure PHSymmetric (e V : ι → ℝ) (σ : ι → ι) : Prop where
  invol : Function.Involutive σ
  energy : ∀ k, e (σ k) = -e k
  weight : ∀ k, V (σ k) ^ 2 = V k ^ 2

/-- The Fermi function at inverse temperature `β`, with energies measured from the chemical
potential. -/
def fermi (β x : ℝ) : ℝ := 1 / (Real.exp (β * x) + 1)

/-- The hybridisation function `Δ(z) = ∑ V² / (z - e)`, for `z` different from all bath
energies. -/
def hyb [Fintype ι] (e V : ι → ℝ) (z : ℂ) : ℂ := ∑ k, (V k : ℂ) ^ 2 / (z - e k)

/-- The Lacroix sum `∑ V² g(e) (1/(z - e) + 1/(z - a + e))` with level weight `g` and pair energy
`a`, for `z` away from the points `e` and `a - e`. -/
def lacroixSum [Fintype ι] (e V : ι → ℝ) (g : ℝ → ℝ) (a : ℝ) (z : ℂ) : ℂ :=
  ∑ k, (V k : ℂ) ^ 2 * g (e k) * (1 / (z - e k) + 1 / (z - a + e k))

/-- The decoupled equation-of-motion Green function of an Anderson impurity with level `εd`,
repulsion `U` and occupation `n` per spin, for `z` where no denominator vanishes. -/
def decoupledGreen [Fintype ι] (e V : ι → ℝ) (f : ℝ → ℝ) (U εd n : ℝ) (z : ℂ) : ℂ :=
  (1 - n) / (z - εd - hyb e V z + U * lacroixSum e V f (2 * εd + U) z /
      (z - εd - U - hyb e V z - lacroixSum e V (fun _ => 1) (2 * εd + U) z)) +
  n / (z - εd - U - hyb e V z - U * lacroixSum e V (fun x => 1 - f x) (2 * εd + U) z /
      (z - εd - hyb e V z - lacroixSum e V (fun _ => 1) (2 * εd + U) z))

/-- The Fermi occupations at opposite energies add up to one. -/
theorem fermi_add_fermi_neg (β x : ℝ) : fermi β x + fermi β (-x) = 1 := by
  unfold fermi
  rw [mul_neg, Real.exp_neg]
  have hE : 0 < Real.exp (β * x) := Real.exp_pos _
  generalize Real.exp (β * x) = E at hE ⊢
  have h : 1 / (E⁻¹ + 1) = E / (E + 1) := by
    rw [div_eq_div_iff (by positivity) (by positivity)]
    linear_combination -(mul_inv_cancel₀ hE.ne')
  rw [h, ← add_div, add_comm 1 E, div_self (by positivity)]

/-- Any set of levels joined with its mirror image at opposite energies, with equal amplitudes, is
a particle-hole symmetric bath. -/
theorem phSymmetric_witness (e V : ι → ℝ) :
    PHSymmetric (Sum.elim e (fun k => -e k)) (Sum.elim V V) Sum.swap where
  invol := by rintro (k | k) <;> rfl
  energy := by rintro (k | k) <;> simp
  weight := by rintro (k | k) <;> simp

variable [Fintype ι]

/-- In a particle-hole symmetric bath, a level weight with `g(x) + g(-x) = c` makes the Lacroix sum
at zero pair energy equal to `c Δ(z)`, for `z` away from the bath energies. -/
theorem lacroixSum_eq {e V : ι → ℝ} {σ : ι → ι} (h : PHSymmetric e V σ) (g : ℝ → ℝ) (c : ℝ)
    (hg : ∀ x, g x + g (-x) = c) (z : ℂ) :
    lacroixSum e V g 0 z = (c : ℂ) * hyb e V z := by
  -- relabel the levels by the involution in the second resolvent
  have hr : ∑ k, (V k : ℂ) ^ 2 * g (e k) / (z + e k) =
      ∑ k, (V k : ℂ) ^ 2 * g (-e k) / (z - e k) := by
    refine (h.invol.bijective.sum_comp
      (fun k => (V k : ℂ) ^ 2 * g (e k) / (z + e k))).symm.trans (sum_congr rfl fun k _ => ?_)
    have hw : (V (σ k) : ℂ) ^ 2 = (V k : ℂ) ^ 2 := by exact_mod_cast h.weight k
    simp only [hw, h.energy, Complex.ofReal_neg, sub_eq_add_neg]
  have hs : lacroixSum e V g 0 z = ∑ k, (V k : ℂ) ^ 2 * g (e k) / (z - e k) +
      ∑ k, (V k : ℂ) ^ 2 * g (e k) / (z + e k) := by
    rw [lacroixSum, ← sum_add_distrib]
    refine sum_congr rfl fun k _ => ?_
    rw [Complex.ofReal_zero, sub_zero]
    ring
  -- the two weights of each level now add up to `c`
  rw [hs, hr, ← sum_add_distrib, hyb, mul_sum]
  refine sum_congr rfl fun k _ => ?_
  have hc : (g (e k) : ℂ) + g (-e k) = c := by exact_mod_cast hg (e k)
  rw [← hc]
  ring

/-- Cancellation at particle-hole symmetry: for a symmetric bath, occupations with
`f(x) + f(-x) = 1` and nonreal `z`, no denominator vanishes and the occupation-weighted Lacroix sum
at zero pair energy equals the hybridisation function. -/
theorem lacroix_cancellation {e V : ι → ℝ} {σ : ι → ι} (h : PHSymmetric e V σ) {f : ℝ → ℝ}
    (hf : ∀ x, f x + f (-x) = 1) {z : ℂ} (hz : z.im ≠ 0) :
    (∀ k, z - e k ≠ 0 ∧ z + e k ≠ 0) ∧
    ∑ k, (V k : ℂ) ^ 2 * f (e k) * (1 / (z - e k) + 1 / (z + e k)) =
      ∑ k, (V k : ℂ) ^ 2 / (z - e k) := by
  refine ⟨fun k => ⟨fun h0 => hz ?_, fun h0 => hz ?_⟩, ?_⟩
  · simpa using congrArg Complex.im h0
  · simpa using congrArg Complex.im h0
  · simpa [lacroixSum, hyb] using lacroixSum_eq h f 1 hf z

/-- The imaginary part of the hybridisation function is `-Im z` times the sum of `V² / |z - e|²`,
for `z` away from the bath energies. -/
theorem hyb_im (e V : ι → ℝ) (z : ℂ) :
    (hyb e V z).im = -z.im * ∑ k, V k ^ 2 / Complex.normSq (z - e k) := by
  rw [hyb, Complex.im_sum, mul_sum]
  refine sum_congr rfl fun k _ => ?_
  rw [div_eq_mul_inv, ← Complex.ofReal_pow, Complex.im_ofReal_mul, Complex.inv_im,
    Complex.sub_im, Complex.ofReal_im]
  ring

/-- For a particle-hole symmetric bath, `f(x) + f(-x) = 1`, `εd = -U/2`, `n = 1/2` and nonreal `z`,
the decoupled Green function is `1/(z - Δ - (U²/4)/(z - 3Δ))`, and neither denominator in this
formula vanishes. -/
theorem decoupledGreen_symmetric {e V : ι → ℝ} {σ : ι → ι} (h : PHSymmetric e V σ) {f : ℝ → ℝ}
    (hf : ∀ x, f x + f (-x) = 1) (U : ℝ) {z : ℂ} (hz : z.im ≠ 0) :
    z - 3 * hyb e V z ≠ 0 ∧
    z - hyb e V z - (U : ℂ) ^ 2 / 4 / (z - 3 * hyb e V z) ≠ 0 ∧
    decoupledGreen e V f U (-U / 2) (1 / 2) z =
      1 / (z - hyb e V z - (U : ℂ) ^ 2 / 4 / (z - 3 * hyb e V z)) := by
  -- the three Lacroix sums collapse to multiples of the hybridisation function
  have S1 : lacroixSum e V f 0 z = hyb e V z := by
    rw [lacroixSum_eq h f 1 hf, Complex.ofReal_one, one_mul]
  have S2 : lacroixSum e V (fun x => 1 - f x) 0 z = hyb e V z := by
    rw [lacroixSum_eq h (fun x => 1 - f x) 1 (fun x => by linarith [hf x]),
      Complex.ofReal_one, one_mul]
  have S3 : lacroixSum e V (fun _ => 1) 0 z = 2 * hyb e V z := by
    rw [lacroixSum_eq h (fun _ => 1) 2 (fun _ => by norm_num), Complex.ofReal_ofNat]
  obtain ⟨s, hs, hD⟩ : ∃ s : ℝ, 0 ≤ s ∧ (hyb e V z).im = -z.im * s :=
    ⟨_, sum_nonneg fun k _ => div_nonneg (sq_nonneg _) (Complex.normSq_nonneg _), hyb_im e V z⟩
  rw [decoupledGreen, show 2 * (-U / 2) + U = 0 by ring, S1, S2, S3]
  clear S1 S2 S3
  generalize hyb e V z = D at hD ⊢
  -- imaginary parts keep the denominators away from zero
  have him : ∀ a : ℝ, (z + a - 3 * D).im = z.im * (1 + 3 * s) := by
    intro a
    simp only [Complex.sub_im, Complex.add_im, Complex.mul_im, Complex.ofReal_im,
      Complex.re_ofNat, Complex.im_ofNat, hD]
    ring
  have h3 : ∀ a : ℝ, z + a - 3 * D ≠ 0 := by
    intro a h0
    have h1 := him a
    rw [h0, Complex.zero_im] at h1
    exact mul_ne_zero hz (by positivity) h1.symm
  have hw : z - 3 * D ≠ 0 := by simpa using h3 0
  have hwim : (z - 3 * D).im = z.im * (1 + 3 * s) := by simpa using him 0
  refine ⟨hw, fun h0 => ?_, ?_⟩
  · have hE : (U : ℂ) ^ 2 / 4 / (z - 3 * D) = ((U ^ 2 / 4 : ℝ) : ℂ) * (z - 3 * D)⁻¹ := by
      push_cast
      exact div_eq_mul_inv _ _
    have h1 := congrArg Complex.im h0
    rw [hE, Complex.sub_im, Complex.sub_im, Complex.im_ofReal_mul, Complex.inv_im, hwim, hD,
      Complex.zero_im] at h1
    have hp : 0 ≤ U ^ 2 / 4 * ((1 + 3 * s) / Complex.normSq (z - 3 * D)) :=
      mul_nonneg (by positivity) (div_nonneg (by positivity) (Complex.normSq_nonneg _))
    have h2 : z.im * (1 + s + U ^ 2 / 4 * ((1 + 3 * s) / Complex.normSq (z - 3 * D))) = 0 := by
      linear_combination h1
    exact mul_ne_zero hz (by linarith) h2
  · -- all three fractions share the numerator `(z - D)(z - 3D) - U²/4`
    have i1 : z - ((-U / 2 : ℝ) : ℂ) - U - D - 2 * D = z + ((-U / 2 : ℝ) : ℂ) - 3 * D := by
      push_cast
      ring
    have i2 : z - ((-U / 2 : ℝ) : ℂ) - D - 2 * D = z + ((U / 2 : ℝ) : ℂ) - 3 * D := by
      push_cast
      ring
    have d1 : z - ((-U / 2 : ℝ) : ℂ) - D + U * D / (z + ((-U / 2 : ℝ) : ℂ) - 3 * D) =
        ((z - D) * (z - 3 * D) - (U : ℂ) ^ 2 / 4) / (z + ((-U / 2 : ℝ) : ℂ) - 3 * D) := by
      rw [eq_div_iff (h3 _), add_mul, div_mul_cancel₀ _ (h3 _)]
      push_cast
      ring
    have d2 : z - ((-U / 2 : ℝ) : ℂ) - U - D - U * D / (z + ((U / 2 : ℝ) : ℂ) - 3 * D) =
        ((z - D) * (z - 3 * D) - (U : ℂ) ^ 2 / 4) / (z + ((U / 2 : ℝ) : ℂ) - 3 * D) := by
      rw [eq_div_iff (h3 _), sub_mul, div_mul_cancel₀ _ (h3 _)]
      push_cast
      ring
    have d3 : z - D - (U : ℂ) ^ 2 / 4 / (z - 3 * D) =
        ((z - D) * (z - 3 * D) - (U : ℂ) ^ 2 / 4) / (z - 3 * D) := by
      rw [eq_div_iff hw, sub_mul, div_mul_cancel₀ _ hw]
    rw [i1, i2, d1, d2, d3]
    generalize (z - D) * (z - 3 * D) - (U : ℂ) ^ 2 / 4 = P
    simp only [div_div_eq_mul_div]
    push_cast
    ring

end

end LacroixParticleHole
```

```lean
#print axioms LacroixParticleHole.fermi_add_fermi_neg
-- 'LacroixParticleHole.fermi_add_fermi_neg' depends on axioms: [propext, Classical.choice, Quot.sound]
#print axioms LacroixParticleHole.lacroix_cancellation
-- 'LacroixParticleHole.lacroix_cancellation' depends on axioms: [propext, Classical.choice, Quot.sound]
#print axioms LacroixParticleHole.decoupledGreen_symmetric
-- 'LacroixParticleHole.decoupledGreen_symmetric' depends on axioms: [propext, Classical.choice, Quot.sound]
```

## The physics behind the Lean definitions

The levels are labelled by a finite type `ι`, with real functions `e` and `V` for energies and amplitudes. For complex amplitudes, read $V_k$ as $|V_k|$. `PHSymmetric e V σ` collects the three properties of the involution. A level at zero energy may be its own partner. `phSymmetric_witness` supplies examples: any set of levels joined with its mirror image is such a bath.

`hyb` is $\Delta$. The name `lacroixSum` stands for the bath sum with a general weight `g` and pair energy `a`; at `a = 0` it is $S_g$. The complex number `z` is the frequency, with $\hbar=1$.

`lacroix_cancellation` says that for a symmetric bath, any real function `f` with $f(x)+f(-x)=1$ and any $z$ with nonzero imaginary part, none of the denominators $z\mp e_k$ vanishes and $S_f(z)=\Delta(z)$. The condition on `f` expresses that a level is filled as often as its mirror level is empty. `fermi_add_fermi_neg` shows that the Fermi function meets it at every inverse temperature `β`.

`decoupledGreen_symmetric` adds $\varepsilon_d=-U/2$ and $n=1/2$. It states that $z-3\Delta$ and the full denominator of the closed formula are nonzero, and that `decoupledGreen` equals that formula. The right-hand side contains no `f`.

Two inputs are put in by hand. The expression for `decoupledGreen` is a definition and isn't derived from the Anderson Hamiltonian; it keeps the bath occupations but drops the impurity–bath correlation averages that Lacroix's fuller decoupling retains. The value $n=1/2$ is the half-filled occupation, inserted rather than obtained self-consistently.

So your temperature-independent spectrum is a property of this approximation. The exact symmetric Anderson impurity in a metallic bath does have a Kondo resonance that depends on temperature. In a DMFT loop with this solver, $\varepsilon_d=-U/2$, $n=1/2$ and a finite symmetric bath, temperature can reach the impurity Green function at a given $z$ only through the bath parameters.

## From the relabelling to the closed formula in Lean

`lacroixSum_eq` carries the cancellation. Its step `hr` is the relabelling by $\sigma$, `hs` splits the sum into its two resolvents, and the last lines add the weights level by level with `hg`. The lemma puts no condition on `z`, because Lean assigns a value to division by zero; its physical reading needs `z` away from the bath energies. `lacroix_cancellation` is the case `c = 1`, together with the observation that a vanishing denominator would force $\operatorname{Im}z=0$.

The device that makes `hr` short is `Function.Bijective.sum_comp`. For a bijection $\sigma$ of a finite index type it states

$$\sum_k F(\sigma(k))=\sum_k F(k)$$

for any summand $F$. Here $F(k)=V_k^2\,g(e_k)/(z+e_k)$, and `h.invol.bijective` provides the bijection, since an involution is its own inverse. The equation is used from right to left: `.symm` turns it round, and `.trans` chains it to a comparison term by term, in which `h.weight` and `h.energy` rewrite $F(\sigma(k))$ as $V_k^2\,g(-e_k)/(z-e_k)$. The levels never have to be sorted into positive and negative ones, so a level at zero energy needs no separate case and no factor of one half.

`hyb_im` computes $\operatorname{Im}\Delta$ one level at a time. In `decoupledGreen_symmetric`, the facts `S1`, `S2` and `S3` evaluate $S_f$, $S_{1-f}$ and $S_1$, in this order, as $\Delta$, $\Delta$ and $2\Delta$. After that only the relation between $\operatorname{Im}\Delta$ and $s$ matters, so `generalize` replaces $\Delta$ by a plain complex number `D`.

The fact `him` gives the imaginary part of $z+a-3D$ for every real shift `a`, and `h3` concludes that this number is nonzero. This serves both inner denominators, with $a=\pm U/2$. For the full denominator, the proof assumes that it vanishes, takes imaginary parts, and reaches $\operatorname{Im}z$ times a positive number equal to zero, which is a contradiction.

The equations `d1`, `d2` and `d3` bring the two outer denominators and that of the closed formula to the common numerator $P$. With $P$ treated as a single symbol, `ring` adds the two fractions: the shifts $\pm U/2$ cancel and $B/P$ remains.
